import Mathlib

/-!
# Spreading of an electron in a tilted tight-binding chain

An electron moves coherently on an infinite chain of wells with period a, nearest-neighbour hopping −J and potential energy eFx in a uniform field F. It starts in well 0.

At zero field, its amplitude in well n at time t has modulus |𝒥ₙ(ζ₀)|, where 𝒥ₙ is the Bessel function and ζ₀ = 2Jt/ħ. Shifting the Bessel integration path by is, with s > 0, bounds this modulus by exp(−ns + ζ₀ sinh s). For n > ζ₀ > 0 the bound is tightest at cosh s = n/ζ₀. The variable ss is s, and ns is the well index n, treated as a positive real.

In the field, the standard deviation of position divided by its zero-field value is |sin ξ|/ξ. The variable xs is ξ = eFat/(2ħ). The derivative of (sin ξ)/ξ with respect to ξ is (ξ cos ξ − sin ξ)/ξ².
-/

open Real

namespace SpreadingOfAnElectronInA

/-- For s > 0 and n > 0, the exponent −ns + ζ₀ sinh s of the zero-field amplitude bound equals −n(s − tanh s) when ζ₀ = n/cosh s. -/
theorem amplitude_bound_exponent_at_optimal_shift (ss ns : ℝ) (hss : 0 < ss) (hns : 0 < ns) :
    (-ns) * ss + ns / cosh ss * sinh ss = (-ns) * (ss - tanh ss) := by
  simp only [Real.sinh_eq, Real.cosh_eq, Real.tanh_eq_sinh_div_cosh]
  field_simp
  ring

/-- For ξ > 0, the expression ξ cos ξ − sin ξ, which is the numerator of the slope of (sin ξ)/ξ, has derivative −ξ sin ξ with respect to ξ. -/
theorem deriv_of_width_ratio_slope_numerator (xs : ℝ) (hxs : 0 < xs) :
    deriv (fun xs ↦ xs * cos xs - sin xs) xs = (-xs) * sin xs := by
  have hder : HasDerivAt (fun xs ↦ xs * cos xs - sin xs) _ xs :=
    ((hasDerivAt_id' _).fun_mul (hasDerivAt_id' _).cos).fun_sub (hasDerivAt_id' _).sin
  rw [hder.deriv]
  ring

end SpreadingOfAnElectronInA
